import Mathlib

/-!
# Energy of a screened screw dislocation

A straight screw dislocation in a linearly elastic cubic crystal has a fixed core Burgers-vector density with Fourier amplitude ρ̂₀(k) > 0. A screening density on the slip plane, with amplitude ρ̂ₛ(k), adjusts freely at an assumed quadratic cost. The line energy is defined as the minimum over ρ̂ₛ of

(K/4) ∫ [ |ρ̂₀ + ρ̂ₛ|²/|k| + λ|ρ̂ₛ|² ] dk/2π,

where K is an elastic modulus and λ the screening length. In the theorems, kk is the wavenumber magnitude |k|, lm is λ, r0 is ρ̂₀(k), and rs is ρ̂ₛ(k), taken real. Derivatives are with respect to rs. The variable x is λ|k|. After minimization, screening enters the energy integral through the factor g(x) = 1/(1 + x), whose large-x expansion begins 1/x − 1/x².
-/

open Real

namespace EnergyOfAScreenedScrewDislocation

/-- At the screening amplitude ρ̂ₛ = −ρ̂₀/(1 + λ|k|), the derivative of the elastic term (ρ̂₀ + ρ̂ₛ)²/|k| with respect to ρ̂ₛ is the negative of the derivative of the screening cost λρ̂ₛ². -/
theorem mode_energy_stationary_at_screening_amplitude (kk lm r0 : ℝ) (hkk : 0 < kk) (hlm : 0 < lm) (hr0 : 0 < r0) :
    deriv (fun rs ↦ (r0 + rs) ^ 2 / kk) ((-r0) / (1 + lm * kk)) = -deriv (fun rs ↦ lm * rs ^ 2) ((-r0) / (1 + lm * kk)) := by
  have hder1 : HasDerivAt (fun rs ↦ (r0 + rs) ^ 2 / kk) _ ((-r0) / (1 + lm * kk)) :=
    (((hasDerivAt_id' _).const_add r0).fun_pow 2).div_const kk
  have hder2 : HasDerivAt (fun rs ↦ lm * rs ^ 2) _ ((-r0) / (1 + lm * kk)) :=
    ((hasDerivAt_id' _).fun_pow 2).const_mul lm
  rw [hder1.deriv, hder2.deriv]
  field_simp
  ring

/-- At ρ̂ₛ = −ρ̂₀/(1 + λ|k|), the elastic term and the screening cost add up to λρ̂₀²/(1 + λ|k|). -/
theorem mode_energy_value_at_screening_amplitude (kk lm r0 : ℝ) (hkk : 0 < kk) (hlm : 0 < lm) (hr0 : 0 < r0) :
    (r0 + (-r0) / (1 + lm * kk)) ^ 2 / kk + lm * ((-r0) / (1 + lm * kk)) ^ 2 = lm * r0 ^ 2 / (1 + lm * kk) := by
  field_simp
  ring

/-- For x > 0, subtracting the first two large-x terms 1/x − 1/x² from the screening factor 1/(1 + x) and multiplying the remainder by x gives 1/(x(1 + x)). -/
theorem weighted_screening_factor_remainder_after_two_terms (x : ℝ) (hx : 0 < x) :
    x * (1 / (1 + x) - 1 / x + 1 / x ^ 2) = 1 / (x * (1 + x)) := by
  field_simp
  ring

end EnergyOfAScreenedScrewDislocation
